import Mathlib

/-!
# Hard-cube model of a molecule striking a surface: energy loss and mass ratio

In the hard-cube model, a structureless molecule of mass m (such as N₂) collides once, elastically, with a freely moving surface cube of effective mass M (such as an element of a hot tungsten filament). The tangential velocity is unchanged and there is no attraction.

Here q = m/M > 0 is the mass ratio. The initial normal velocities, counted positive into the surface, are v > 0 for the molecule and u for the cube. The molecule's final normal velocity is v′ = ((q − 1)v + 2u)/(1 + q). The symbol z is v/w, where w = √(kTₛ/M) is the standard deviation of the cube's thermal velocity, Tₛ the surface temperature and k Boltzmann's constant. For z ≫ 1, the mean energy loss is approximately linear in the normal energy mv²/2, with slope A = 4q/(1 + q)².
-/

open Real

namespace HardCubeModelOfAMolecule

/-- With the molecule's final velocity v′ and the cube's final velocity u + q(v − v′) given by momentum conservation, the total kinetic energy of normal motion, divided by M/2, is the same before and after the collision. -/
theorem collision_conserves_kinetic_energy (u q v : ℝ) (hq : 0 < q) (hv : 0 < v) :
    q * v ^ 2 + u ^ 2 = q * (((q - 1) * v + 2 * u) / (1 + q)) ^ 2 + (u + q * (v - ((q - 1) * v + 2 * u) / (1 + q))) ^ 2 := by
  field_simp
  ring

/-- The molecule's energy loss in one collision divided by the cube mass M, namely (q/2)(v² − v′²), equals 2q(v − u)(qv + u)/(1 + q)². -/
theorem energy_loss_in_single_collision (u q v : ℝ) (hq : 0 < q) (hv : 0 < v) :
    q / 2 * (v ^ 2 - (((q - 1) * v + 2 * u) / (1 + q)) ^ 2) = 2 * q * (v - u) * (q * v + u) / (1 + q) ^ 2 := by
  field_simp
  ring

/-- The slope A = 4q/(1 + q)² is unchanged when the mass ratio q is replaced by 1/q. -/
theorem slope_invariant_under_mass_ratio_inversion (q : ℝ) (hq : 0 < q) :
    4 * (1 / q) / (1 + 1 / q) ^ 2 = 4 * q / (1 + q) ^ 2 := by
  field_simp
  ring

/-- The relative sensitivity of the slope A to the mass ratio, (q/A)·dA/dq, equals (1 − q)/(1 + q). -/
theorem relative_sensitivity_of_slope_to_mass_ratio (q : ℝ) (hq : 0 < q) :
    deriv (fun q ↦ 4 * q / (1 + q) ^ 2) q * q / (4 * q / (1 + q) ^ 2) = (1 - q) / (1 + q) := by
  have hder : HasDerivAt (fun q ↦ 4 * q / (1 + q) ^ 2) _ q :=
    ((hasDerivAt_id' _).const_mul 4).fun_div (((hasDerivAt_id' _).const_add 1).fun_pow 2) (by positivity)
  rw [hder.deriv]
  field_simp
  ring

/-- With velocities in units of w, a molecule arriving with normal velocity z has zero final normal velocity when the cube's initial velocity is (1 − q)z/2. -/
theorem final_normal_velocity_zero_at_threshold (z q : ℝ) (hz : 0 < z) (hq : 0 < q) :
    ((q - 1) * z + 2 * ((1 - q) * z / 2)) / (1 + q) = 0 := by
  ring

end HardCubeModelOfAMolecule
